import Mathlib

/-!
# Precursor mole fraction from the speed of sound in a carrier gas

Sound speed c in an ideal mixture of carrier (1) and precursor (2, mole fraction x) obeys c² = γ·Rs·Ts/M for small adiabatic waves in local equilibrium. Rs is the gas constant, Ts temperature, rho mass density, γ the heat capacity ratio. Molar mass M and constant-pressure molar heat capacity C average by mole fraction. Ms1 is M₁; Vs1, Vs2 are C₁−Rs, C₂−Rs. With sa = (M₂−M₁)/M₁, sb = (C₂−C₁)/C₁, sg = (C₂−C₁)/(C₁−Rs), all positive, (c/c₁)² = (1+sb·x)/((1+sa·x)(1+sg·x)) at equal temperature, c₁ being the pure-carrier speed. Ls is path length, Us flow speed.

In the compression theorem, the constant-volume molar heat capacity is instead Vs1+w·Ts. In the quadratic, w is (c/c₁)². In the transit-time theorem, s is c. In the temperature-offset theorem, w is the temperature excess over the reference Ts, and s is sa+sg−sb, so the linear estimate of x is 2(1−c/c₁)/s.
-/

open Real

namespace PrecursorMoleFractionFromTheSpeed

/-- For pressure p = rho·Rs·Ts/Ms1 and molar entropy S = Vs1·ln Ts + w·Ts − Rs·ln rho, with positive parameters, the slope of pressure against density at constant entropy, written as ∂p/∂rho − (∂p/∂Ts)·(∂S/∂rho)/(∂S/∂Ts), equals γ·Rs·Ts/Ms1. Here γ = (Vs1+w·Ts+Rs)/(Vs1+w·Ts) is the heat capacity ratio at temperature Ts. -/
theorem adiabatic_compression_pressure_slope (Ms1 Vs1 Rs Ts rho w : ℝ) (hMs1 : 0 < Ms1) (hVs1 : 0 < Vs1) (hRs : 0 < Rs) (hTs : 0 < Ts)
    (hrho : 0 < rho) (hw : 0 < w)
    (hne : deriv (fun Ts ↦ Vs1 * log Ts + w * Ts - Rs * log rho) Ts ≠ 0) :
    deriv (fun rho ↦ rho * Rs * Ts / Ms1) rho - deriv (fun Ts ↦ rho * Rs * Ts / Ms1) Ts * deriv (fun rho ↦ Vs1 * log Ts + w * Ts - Rs * log rho) rho / deriv (fun Ts ↦ Vs1 * log Ts + w * Ts - Rs * log rho) Ts = (Vs1 + w * Ts + Rs) / (Vs1 + w * Ts) * Rs * Ts / Ms1 := by
  have hder1 : HasDerivAt (fun rho ↦ rho * Rs * Ts / Ms1) _ rho :=
    (((hasDerivAt_id' _).mul_const Rs).mul_const Ts).div_const Ms1
  have hder2 : HasDerivAt (fun Ts ↦ rho * Rs * Ts / Ms1) _ Ts :=
    ((hasDerivAt_id' _).const_mul (rho * Rs)).div_const Ms1
  have hder3 : HasDerivAt (fun rho ↦ Vs1 * log Ts + w * Ts - Rs * log rho) _ rho :=
    (((hasDerivAt_id' _).log (by positivity)).const_mul Rs).const_sub (Vs1 * log Ts + w * Ts)
  have hder4 : HasDerivAt (fun Ts ↦ Vs1 * log Ts + w * Ts - Rs * log rho) _ Ts :=
    ((((hasDerivAt_id' _).log (by positivity)).const_mul Vs1).fun_add ((hasDerivAt_id' _).const_mul w)).sub_const (Rs * log rho)
  rw [hder1.deriv, hder2.deriv, hder3.deriv, hder4.deriv]
  field_simp
  ring

/-- When γ = C/(C−Rs) is formed from the mole-fraction average C of the constant-pressure heat capacities, 1/(γ−1) = (1−x)/(γ₁−1) + x/(γ₂−1), where γ₁ = (Vs1+Rs)/Vs1 and γ₂ = (Vs2+Rs)/Vs2. -/
theorem inverse_gamma_minus_one_averages_by_mole_fraction (x Vs1 Vs2 Rs : ℝ) (hx : 0 < x) (hVs1 : 0 < Vs1) (hVs2 : 0 < Vs2) (hRs : 0 < Rs)
    (hne : ((1 - x) * (Vs1 + Rs) + x * (Vs2 + Rs)) / ((1 - x) * (Vs1 + Rs) + x * (Vs2 + Rs) - Rs) - 1 ≠ 0)
    (hne1 : (1 - x) * (Vs1 + Rs) + x * (Vs2 + Rs) - Rs ≠ 0) (hne2 : (Vs1 + Rs) / Vs1 - 1 ≠ 0)
    (hne3 : (Vs2 + Rs) / Vs2 - 1 ≠ 0) :
    1 / (((1 - x) * (Vs1 + Rs) + x * (Vs2 + Rs)) / ((1 - x) * (Vs1 + Rs) + x * (Vs2 + Rs) - Rs) - 1) = (1 - x) / ((Vs1 + Rs) / Vs1 - 1) + x / ((Vs2 + Rs) / Vs2 - 1) := by
  field_simp
  ring

/-- The difference sg/(1+sg·x) − sb/(1+sb·x), which is the heat capacity part of −d ln(c²)/dx, equals (sg−sb)/((1+sg·x)(1+sb·x)). -/
theorem heat_capacity_fractions_over_common_denominator (x sb sg : ℝ) (hx : 0 < x) (hsb : 0 < sb) (hsg : 0 < sg) :
    sg / (1 + sg * x) - sb / (1 + sb * x) = (sg - sb) / ((1 + sg * x) * (1 + sb * x)) := by
  field_simp
  ring

/-- The expression w·(1+sa·x)(1+sg·x) − (1+sb·x), obtained by clearing the denominator in the relation for the squared speed ratio w, expands to the quadratic w·sa·sg·x² + (w·(sa+sg) − sb)·x − (1−w). -/
theorem cleared_speed_ratio_relation_is_quadratic_in_mole_fraction (x w sa sb sg : ℝ) (hx : 0 < x) (hw : 0 < w) (hsa : 0 < sa) (hsb : 0 < sb) (hsg : 0 < sg) :
    w * (1 + sa * x) * (1 + sg * x) - (1 + sb * x) = w * sa * sg * x ^ 2 + (w * (sa + sg) - sb) * x - (1 - w) := by
  ring

/-- The mean of the reciprocals of the downstream and upstream transit times, Ls/(s+Us) and Ls/(s−Us), equals s/Ls, the reciprocal of the transit time in gas at rest. -/
theorem mean_reciprocal_transit_time_independent_of_flow (s Ls Us : ℝ) (hs : 0 < s) (hLs : 0 < Ls) (hUs : 0 < Us) (hne : Ls / (s - Us) ≠ 0)
    (hne1 : s - Us ≠ 0) :
    (1 / (Ls / (s + Us)) + 1 / (Ls / (s - Us))) / 2 = s / Ls := by
  field_simp
  ring

/-- When the speed ratio c/c₁ = √(1+w/Ts) comes from a temperature offset w alone, the linear estimate of the mole fraction, 2(1−√(1+w/Ts))/s, has derivative −1/(s·Ts) with respect to w at w = 0. -/
theorem inferred_fraction_slope_with_temperature_offset (Ts s : ℝ) (hTs : 0 < Ts) (hs : 0 < s) :
    deriv (fun w ↦ 2 * (1 - √(1 + w / Ts)) / s) 0 = (-1) / (s * Ts) := by
  have hder : HasDerivAt (fun w ↦ 2 * (1 - √(1 + w / Ts)) / s) _ 0 :=
    ((((((hasDerivAt_id' _).div_const Ts).const_add 1).sqrt (by positivity)).const_sub 1).const_mul 2).div_const s
  rw [hder.deriv]
  simp
  ring

end PrecursorMoleFractionFromTheSpeed
